import Mathlib

/-!
# Contact area of a ball bond under ultrasonic shear: hardness sensitivity and calibration factors

A gold ball is pressed onto an aluminium pad by a constant normal force Ns and loaded by a sinusoidal tangential force of amplitude Qs. In the model, the contact has no inertia and does not slide. Its mean pressure p and mean shear stress τ obey p² + als·τ² ≤ Hs², where Hs is the constant hardness and als the constant dimensionless coupling coefficient. The real contact area starts at zero, never shrinks, and grows by the least amount that satisfies this inequality. From the first force peak on, it is

Asym = (Ns/Hs)·√(1 + als·(Qs/Ns)²).

The theorems take this area law as given. The calibration factors lN, lQ and lA are the ratios of recorded to true values of normal force, tangential force and area. All quantities are positive, and log is the natural logarithm.
-/

open Real

namespace ContactAreaOfABallBond

/-- At fixed forces and coupling coefficient, the hardness times the derivative of the logarithm of the contact area with respect to the hardness equals −1. -/
theorem log_sensitivity_of_area_to_hardness_eq_neg_one (Ns Qs Hs als : ℝ) (hNs : 0 < Ns) (hQs : 0 < Qs) (hHs : 0 < Hs) (hals : 0 < als) :
    Hs * deriv (fun Hs ↦ log (Ns / Hs * √(1 + als * (Qs / Ns) ^ 2))) Hs = -1 := by
  have hder : HasDerivAt (fun Hs ↦ log (Ns / Hs * √(1 + als * (Qs / Ns) ^ 2))) _ Hs :=
    (((hasDerivAt_const _ Ns).fun_div (hasDerivAt_id' _) (by positivity)).mul_const (√(1 + als * (Qs / Ns) ^ 2))).log (by positivity)
  rw [hder.deriv]
  field_simp
  ring

/-- If the true area and forces obey the area law, then the recorded area lA·Asym and the recorded forces lN·Ns and lQ·Qs obey a law of the same form, with hardness Hs·lN/lA and coupling coefficient als·(lN/lQ)². -/
theorem miscalibrated_values_obey_area_law_with_rescaled_parameters (Ns Qs Hs als lN lQ lA Asym : ℝ) (hNs : 0 < Ns) (hQs : 0 < Qs) (hHs : 0 < Hs)
    (hals : 0 < als) (hlN : 0 < lN) (hlQ : 0 < lQ) (hlA : 0 < lA)
    (eAsym : Asym = Ns / Hs * √(1 + als * (Qs / Ns) ^ 2)) :
    lA * Asym = lN * Ns / (Hs * lN / lA) * √(1 + als * (lN / lQ) ^ 2 * (lQ * Qs / (lN * Ns)) ^ 2) := by
  subst eAsym
  field_simp

end ContactAreaOfABallBond
